import Mathlib

/-!
# Elmore time and node voltages of a switch stack

A stack of n equal closed switches, each a constant resistance R, discharges an output node to ground. The output has capacitance C_L to ground, each internal node C_i; a = R·C_L and b = R·C_i. The Elmore time is the area under the output voltage divided by its initial value.

The node equations also describe a random walker on the nodes, numbered k from ground (0) to output (n). It jumps up or down from an internal node with rate 1/b each, and down from the output with rate 1/a. Ground absorbs it.

The waveforms are for n = 2 and C_L = 2C_i/3, with t the time divided by R·C_i. Divided by the initial output voltage, the internal and output voltages are ya and yb if the internal node starts at the output's voltage, za and zb if it starts discharged.
-/

open Real

namespace ElmoreTimeAndNodeVoltagesOf

/-- The mean time a + (n − k)b for the walker to get from node k to node k − 1 satisfies the first-step equation of an internal node. It equals the mean waiting time b/2 plus half the sum of the passage times from k + 1 to k and from k to k − 1. -/
theorem mean_passage_time_satisfies_first_step_equation (a b n k : ℝ) (ha : 0 < a) (hb : 0 < b) (hn : 0 < n) (hk : 0 < k) :
    b / 2 + (a + (n - k - 1) * b + (a + (n - k) * b)) / 2 = a + (n - k) * b := by
  ring

/-- With the internal node initially high, the internal node's waveform satisfies its node equation: its derivative with respect to t is yb − 2ya. -/
theorem internal_node_equation_initially_high (t ya yb : ℝ) (ht : 0 < t) (eya : ya = (4 * exp ((-t) / 2) + exp ((-3) * t)) / 5)
    (eyb : yb = (6 * exp ((-t) / 2) - exp ((-3) * t)) / 5) :
    deriv (fun t ↦ (4 * exp ((-t) / 2) + exp ((-3) * t)) / 5) t = yb - 2 * ya := by
  subst eyb eya
  have hder : HasDerivAt (fun t ↦ (4 * exp ((-t) / 2) + exp ((-3) * t)) / 5) _ t :=
    ((((hasDerivAt_id' _).fun_neg.div_const 2).exp.const_mul 4).fun_add ((hasDerivAt_id' _).const_mul (-3)).exp).div_const 5
  rw [hder.deriv]
  ring

/-- With the internal node initially high, the output's waveform satisfies its node equation: its derivative with respect to t is 3(ya − yb)/2. -/
theorem output_node_equation_initially_high (t ya yb : ℝ) (ht : 0 < t) (eya : ya = (4 * exp ((-t) / 2) + exp ((-3) * t)) / 5)
    (eyb : yb = (6 * exp ((-t) / 2) - exp ((-3) * t)) / 5) :
    deriv (fun t ↦ (6 * exp ((-t) / 2) - exp ((-3) * t)) / 5) t = 3 * (ya - yb) / 2 := by
  subst eyb eya
  have hder : HasDerivAt (fun t ↦ (6 * exp ((-t) / 2) - exp ((-3) * t)) / 5) _ t :=
    ((((hasDerivAt_id' _).fun_neg.div_const 2).exp.const_mul 6).fun_sub ((hasDerivAt_id' _).const_mul (-3)).exp).div_const 5
  rw [hder.deriv]
  ring

/-- With the internal node initially discharged, the internal node's waveform satisfies its node equation: its derivative with respect to t is zb − 2za. -/
theorem internal_node_equation_initially_discharged (t za zb : ℝ) (ht : 0 < t) (eza : za = (2 * exp ((-t) / 2) - 2 * exp ((-3) * t)) / 5)
    (ezb : zb = (3 * exp ((-t) / 2) + 2 * exp ((-3) * t)) / 5) :
    deriv (fun t ↦ (2 * exp ((-t) / 2) - 2 * exp ((-3) * t)) / 5) t = zb - 2 * za := by
  subst ezb eza
  have hder : HasDerivAt (fun t ↦ (2 * exp ((-t) / 2) - 2 * exp ((-3) * t)) / 5) _ t :=
    ((((hasDerivAt_id' _).fun_neg.div_const 2).exp.const_mul 2).fun_sub (((hasDerivAt_id' _).const_mul (-3)).exp.const_mul 2)).div_const 5
  rw [hder.deriv]
  ring

/-- With the internal node initially discharged, the output's waveform satisfies its node equation: its derivative with respect to t is 3(za − zb)/2. -/
theorem output_node_equation_initially_discharged (t za zb : ℝ) (ht : 0 < t) (eza : za = (2 * exp ((-t) / 2) - 2 * exp ((-3) * t)) / 5)
    (ezb : zb = (3 * exp ((-t) / 2) + 2 * exp ((-3) * t)) / 5) :
    deriv (fun t ↦ (3 * exp ((-t) / 2) + 2 * exp ((-3) * t)) / 5) t = 3 * (za - zb) / 2 := by
  subst ezb eza
  have hder : HasDerivAt (fun t ↦ (3 * exp ((-t) / 2) + 2 * exp ((-3) * t)) / 5) _ t :=
    ((((hasDerivAt_id' _).fun_neg.div_const 2).exp.const_mul 3).fun_add (((hasDerivAt_id' _).const_mul (-3)).exp.const_mul 2)).div_const 5
  rw [hder.deriv]
  ring

/-- For internal nodes initially high, with Elmore time na + n(n − 1)b/2, going from n to n + 1 switches adds a + nb. -/
theorem elmore_time_increase_per_added_switch (a b n : ℝ) (ha : 0 < a) (hb : 0 < b) (hn : 0 < n) :
    (n + 1) * a + (n + 1) * n * b / 2 - n * a - n * (n - 1) * b / 2 = a + n * b := by
  ring

end ElmoreTimeAndNodeVoltagesOf
